import Mathlib

/-!
# SiC bilayers consumed in growing a carbon layer

A complete graphene-like honeycomb layer grows on the basal plane of SiC as silicon leaves. All released carbon stays in the carbon layers, and none arrives from the gas. Carbon conservation then gives 2a²/g² as the number of SiC bilayers consumed per carbon layer, where a is the in-plane lattice constant of SiC and g that of the carbon layer.

The SiC lattice vectors a₁ and a₂ have length a and enclose 60°. The numbers i and j are the coefficients of the vector i·a₁ + j·a₂, which spans a hexagonal cell together with its copy turned by 60°. In a cell shared by both lattices, q carbon-lattice vectors span the same length as p copies of a₁ + a₂, so that g = √3·p·a/q.
-/

open Real

namespace SicBilayersConsumedInGrowingA

/-- The number of SiC primitive cells in the hexagonal cell spanned by i·a₁ + j·a₂ and its copy turned by 60°, i² + ij + j², equals (i − j)² + 3ij. -/
theorem hexagonal_cell_count_eq_sq_sub_add_three_mul (i j : ℝ) (hi : 0 < i) (hj : 0 < j) :
    i ^ 2 + i * j + j ^ 2 = (i - j) ^ 2 + 3 * i * j := by
  ring

/-- For a carbon layer with lattice constant √3·a/2, the formula 2a²/g² gives 8/3 SiC bilayers per carbon layer. -/
theorem bilayers_per_carbon_layer_small_cell (a : ℝ) (ha : 0 < a) :
    2 * a ^ 2 / (√3 * a / 2) ^ 2 = 8 / 3 := by
  field_simp
  rw [Real.sq_sqrt (by positivity)]
  ring

/-- For a carbon layer with lattice constant √3·p·a/q, the formula 2a²/g² gives 2q²/(3p²) SiC bilayers per carbon layer. -/
theorem bilayers_per_carbon_layer_coincidence_cell (a p q : ℝ) (ha : 0 < a) (hp : 0 < p) (hq : 0 < q) :
    2 * a ^ 2 / (√3 * p * a / q) ^ 2 = 2 * q ^ 2 / (3 * p ^ 2) := by
  grind

end SicBilayersConsumedInGrowingA
